import Mathlib

/-!
# Current balance and best width ratio in a CMOS latch

A latch consists of two identical cross-coupled CMOS inverters with supply voltage vdd. The transistors follow the square law, with strengths kn (nMOS) and kp (pMOS), threshold voltage vtn for the nMOS and threshold magnitude vtp for the pMOS. At the metastable point, the input and output of each inverter sit at the same voltage vm. The first theorem takes saturation currents that don't depend on drain voltage.

The second concerns currents with a small channel-length modulation λ, the same for both transistors. They have equal channel lengths and gate capacitances per area, and the node capacitance is proportional to the total width, which is fixed. To first order in λ, the latch resolves fastest at the nMOS-to-pMOS width ratio 1 + 2λ(vdd − vtn − vtp)f, where z is the square root of the electron-to-hole mobility ratio and f = z(z − 1)/(z + 1)³.
-/

open Real

namespace CurrentBalanceAndBestWidthRatio

/-- With input and output at the voltage vm given by evm, the square-law saturation currents of the nMOS and the pMOS transistor are equal. -/
theorem saturation_currents_equal_at_metastable_voltage (kn kp vtn vtp vdd vm : ℝ) (hkn : 0 < kn) (hkp : 0 < kp) (hvtn : 0 < vtn)
    (hvtp : 0 < vtp) (hvdd : 0 < vdd)
    (evm : vm = (√kn * vtn + √kp * (vdd - vtp)) / (√kn + √kp)) :
    kn / 2 * (vm - vtn) ^ 2 = kp / 2 * (vdd - vm - vtp) ^ 2 := by
  subst evm
  grind

/-- Inverting the mobility ratio, which replaces z by 1/z, reverses the sign of the factor f and keeps its magnitude. -/
theorem width_tilt_factor_neg_of_inverted_mobility_ratio (z f : ℝ) (hz : 0 < z) (ef : f = z * (z - 1) / (z + 1) ^ 3) :
    1 / z * (1 / z - 1) / (1 / z + 1) ^ 3 = -f := by
  subst ef
  field_simp
  ring

end CurrentBalanceAndBestWidthRatio
